import Mathlib

/-!
# Force error from averaging layer stresses without thickness weights

A stack of bonded layers, such as an alumina/silica barrier stack, carries a uniform in-plane stress in each layer, with tension counted positive. Its true force per unit width is the sum over the layers of stress times thickness. A faulty estimate instead multiplies the unweighted arithmetic mean of the layer stresses by the total thickness. The theorems are algebraic identities for this estimate minus the true force.

The symbols s1, s2, s3 are the layer stresses, and h1, h2, h3 are the corresponding positive thicknesses. For a three-layer stack, H3 = h1 + h2 + h3 is the total thickness and sb3 = (s1 + s2 + s3)/3 is the unweighted mean stress. For a stack of identical pairs, each made of layer 1 and layer 2, pp is the number of pairs, taken as a positive real number.
-/

open Real

namespace ForceErrorFromAveragingLayerStresses

/-- For three layers, the unweighted mean stress times the total thickness, minus the true force per unit width, equals minus the sum over the layers of (stress − unweighted mean stress) × (thickness − mean thickness). -/
theorem unweighted_force_error_three_layers (s1 s2 s3 h1 h2 h3 H3 sb3 : ℝ) (hh1 : 0 < h1) (hh2 : 0 < h2) (hh3 : 0 < h3)
    (eH3 : H3 = h1 + h2 + h3) (esb3 : sb3 = (s1 + s2 + s3) / 3) :
    sb3 * H3 - (s1 * h1 + s2 * h2 + s3 * h3) = -((s1 - sb3) * (h1 - H3 / 3) + (s2 - sb3) * (h2 - H3 / 3) + (s3 - sb3) * (h3 - H3 / 3)) := by
  subst esb3 eH3
  ring

/-- For pp identical pairs of layers, the unweighted mean stress times the total thickness, minus the true force per unit width, equals (pp/2)(s1 − s2)(h2 − h1). -/
theorem unweighted_force_error_repeated_pairs (s1 s2 h1 h2 pp : ℝ) (hh1 : 0 < h1) (hh2 : 0 < h2) (hpp : 0 < pp) :
    (s1 + s2) / 2 * pp * (h1 + h2) - pp * (s1 * h1 + s2 * h2) = pp / 2 * (s1 - s2) * (h2 - h1) := by
  ring

end ForceErrorFromAveragingLayerStresses
